import Mathlib

/-!
# Harmonic oscillator with a minimal length

The oscillator H = p²/(2m) + mω²x²/2 obeys the deformed commutator [x,p] = iħ(1+βp²), giving a minimal position spread ℓ = ħ√β. With u = arctan(√β·p), its eigenvalue problem becomes the Pöschl–Teller equation −d²ψ/du² + λ(λ−1)tan²u·ψ = εψ, where ε = E/(sħω) and s = βmħω/2. The eigenvalues ε = n²+(2n+1)λ and the ground-state values (Δx/ℓ)² = λ²/(2λ−1), β(Δp)² = 1/(2λ−1), ⟨p⟩ = 0 are taken as given.

The positive numbers bb, hb, mass, om are β, ħ, m, ω. The symbol pp is the momentum p in the derivative theorem and the momentum spread Δp in the position bound. Both sb and sg denote s: sb is defined as βmħω/2, sg is any positive number. lamS is λ = 1/2 + √(1+s²)/(2s), n is the level index (treated as real), and En is that level's energy in units of ħω.
-/

open Real

namespace HarmonicOscillatorWithAMinimalLength

/-- For positive momentum p, the variable u = arctan(√β·p) satisfies (1+βp²)·du/dp = √β. -/
theorem deformed_derivative_of_arctan_variable (pp bb : ℝ) (hpp : 0 < pp) (hbb : 0 < bb) :
    (1 + bb * pp ^ 2) * deriv (fun pp ↦ arctan (√bb * pp)) pp = √bb := by
  have hder : HasDerivAt (fun pp ↦ arctan (√bb * pp)) _ pp :=
    ((hasDerivAt_id' _).const_mul (√bb)).arctan
  rw [hder.deriv]
  field_simp
  rw [Real.sq_sqrt (by positivity)]
  ring

/-- For Δp > 0, the lower bound (ħ/2)(1/Δp + βΔp) on the position spread differs from the minimal length ħ√β by ħ(1 − √β·Δp)²/(2Δp). -/
theorem position_bound_minus_minimal_length_eq_square (pp bb hb : ℝ) (hpp : 0 < pp) (hbb : 0 < bb) (hhb : 0 < hb) :
    hb / 2 * (1 / pp + bb * pp) - hb * √bb = hb * (1 - √bb * pp) ^ 2 / (2 * pp) := by
  grind

/-- The coefficient mω²ħ²β/2, which multiplies −d²/du² in the potential energy, equals sħω. -/
theorem potential_coefficient_eq_s_hbar_omega (bb hb mass om sb : ℝ) (hbb : 0 < bb) (hhb : 0 < hb) (hmass : 0 < mass) (hom : 0 < om)
    (esb : sb = bb * mass * hb * om / 2) :
    mass * om ^ 2 * hb ^ 2 * bb / 2 = sb * hb * om := by
  subst esb
  ring

/-- The coefficient 1/(2mβ), which multiplies tan²u in the kinetic energy, equals ħω/(4s). -/
theorem kinetic_coefficient_eq_hbar_omega_div_four_s (bb hb mass om sb : ℝ) (hbb : 0 < bb) (hhb : 0 < hb) (hmass : 0 < mass) (hom : 0 < om)
    (esb : sb = bb * mass * hb * om / 2) :
    1 / (2 * mass * bb) = hb * om / (4 * sb) := by
  subst esb
  field_simp
  ring

/-- The Pöschl–Teller eigenvalue n² + (2n+1)λ, multiplied by s, equals (n+1/2)√(1+s²) + s(n²+n+1/2), the energy of level n in units of ħω. -/
theorem energy_level_from_poschl_teller_eigenvalue (sg n En lamS : ℝ) (hsg : 0 < sg)
    (eEn : En = (n + 1 / 2) * √(1 + sg ^ 2) + sg * (n ^ 2 + n + 1 / 2))
    (elamS : lamS = 1 / 2 + √(1 + sg ^ 2) / (2 * sg)) :
    sg * (n ^ 2 + (2 * n + 1) * lamS) = En := by
  subst elamS eEn
  field_simp
  ring

/-- The ground-state position variance in units of ℓ², λ²/(2λ−1), equals 1 + (λ−1)²/(2λ−1). -/
theorem ground_state_position_variance_excess (sg lamS : ℝ) (hsg : 0 < sg) (hne : 2 * lamS - 1 ≠ 0)
    (elamS : lamS = 1 / 2 + √(1 + sg ^ 2) / (2 * sg)) :
    lamS ^ 2 / (2 * lamS - 1) = 1 + (lamS - 1) ^ 2 / (2 * lamS - 1) := by
  subst elamS
  grind

/-- The ground-state value λ/(2λ−1) of ΔxΔp/ħ equals (1 + 1/(2λ−1))/2, which is the deformed uncertainty bound (1 + β(Δp)²)/2 at β(Δp)² = 1/(2λ−1). -/
theorem ground_state_uncertainty_product_eq_bound (sg lamS : ℝ) (hsg : 0 < sg) (hne : 2 * lamS - 1 ≠ 0)
    (elamS : lamS = 1 / 2 + √(1 + sg ^ 2) / (2 * sg)) :
    lamS / (2 * lamS - 1) = (1 + 1 / (2 * lamS - 1)) / 2 := by
  subst elamS
  grind

/-- In units of ħω, the spacing between levels n and n+1 is √(1+s²) + 2s(n+1). -/
theorem neighbouring_level_spacing (sg n En : ℝ) (hsg : 0 < sg)
    (eEn : En = (n + 1 / 2) * √(1 + sg ^ 2) + sg * (n ^ 2 + n + 1 / 2)) :
    (n + 1 + 1 / 2) * √(1 + sg ^ 2) + sg * ((n + 1) ^ 2 + (n + 1) + 1 / 2) - En = √(1 + sg ^ 2) + 2 * sg * (n + 1) := by
  subst eEn
  ring

/-- In units of ħω, the second difference of the levels is 2s for every n: each spacing exceeds the previous one by the same amount. -/
theorem level_spacing_increment_eq_two_s (sg n En : ℝ) (hsg : 0 < sg)
    (eEn : En = (n + 1 / 2) * √(1 + sg ^ 2) + sg * (n ^ 2 + n + 1 / 2)) :
    (n + 2 + 1 / 2) * √(1 + sg ^ 2) + sg * ((n + 2) ^ 2 + (n + 2) + 1 / 2) - 2 * ((n + 1 + 1 / 2) * √(1 + sg ^ 2) + sg * ((n + 1) ^ 2 + (n + 1) + 1 / 2)) + En = 2 * sg := by
  subst eEn
  ring

/-- The increment 2sħω between successive level spacings equals mω²ℓ², where ℓ = ħ√β is the minimal length. -/
theorem spacing_increment_in_terms_of_minimal_length (bb hb mass om sb : ℝ) (hbb : 0 < bb) (hhb : 0 < hb) (hmass : 0 < mass) (hom : 0 < om)
    (esb : sb = bb * mass * hb * om / 2) :
    2 * sb * hb * om = mass * om ^ 2 * (hb * √bb) ^ 2 := by
  subst esb
  grind

end HarmonicOscillatorWithAMinimalLength
